import Mathlib

/-!
# Bruggeman conductivity of a metal-filled adhesive: grain field and slope at equal conductivities

Spherical grains of metal (conductivity s₁ > 0, volume fraction f) and resin (conductivity s₂ > 0, fraction 1 − f) are randomly mixed and carry direct current without contact resistance. In the Bruggeman model each grain sits in a uniform medium of effective conductivity s, and the grain fields average to the applied field E₀. The symbols are r = s₂/s₁, y = s/s₁ and Ein, the field inside a resin grain divided by E₀. By continuity of the potential, the dipole term outside that grain adds 2(1 − Ein) to the normal field at its surface, in units of the applied field's normal component. Averaging the grain fields gives 2y² − By − r = 0 with B = 3f − 1 + (2 − 3f)r, whose positive root is y = (B + √(B² + 8r))/4.
-/

open Real

namespace BruggemanConductivityOfAMetalFilled

/-- For positive r and y, the relative field Ein = 3y/(r + 2y) inside a resin grain satisfies r·Ein = y(1 + 2(1 − Ein)), the condition for continuity of the normal current at the grain surface. -/
theorem resin_grain_field_satisfies_normal_current_continuity (r y Ein : ℝ) (hr : 0 < r) (hy : 0 < y) (eEin : Ein = 3 * y / (r + 2 * y)) :
    r * Ein = y * (1 + 2 * (1 - Ein)) := by
  subst eEin
  field_simp
  ring

/-- At fixed metal fraction f > 0, the derivative of the relative effective conductivity y = (B + √(B² + 8r))/4 with respect to the conductivity ratio r, taken at r = 1, equals the resin fraction 1 − f. -/
theorem conductivity_slope_at_equal_conductivities_eq_resin_fraction (f : ℝ) (hf : 0 < f) :
    deriv (fun r ↦ (3 * f - 1 + (2 - 3 * f) * r + √((3 * f - 1 + (2 - 3 * f) * r) ^ 2 + 8 * r)) / 4) 1 = 1 - f := by
  have hder : HasDerivAt (fun r ↦ (3 * f - 1 + (2 - 3 * f) * r + √((3 * f - 1 + (2 - 3 * f) * r) ^ 2 + 8 * r)) / 4) _ 1 :=
    ((((hasDerivAt_id' _).const_mul (2 - 3 * f)).const_add (3 * f - 1)).fun_add ((((((hasDerivAt_id' _).const_mul (2 - 3 * f)).const_add (3 * f - 1)).fun_pow 2).fun_add ((hasDerivAt_id' _).const_mul 8)).sqrt (by positivity))).div_const 4
  rw [hder.deriv]
  simp
  ring

end BruggemanConductivityOfAMetalFilled
